import Mathlib

/-!
# Energy denominators of the diamagnetic term for a Dirac electron

A Dirac electron of mass m and charge −e occupies the 1s state |0⟩ of a point nucleus, in a uniform vector potential A along z. The diamagnetic energy is the second-order contribution of the negative-energy states n, e²A²c² Σₙ wₙ/Δₙ. Here wₙ = |⟨n|α_z|0⟩|², α_z is a Dirac matrix, and Δₙ = E₀ − Eₙ > 0 is the energy gap. For an electron at rest, every contributing gap equals 2mc². In Rayleigh scattering, a photon of energy ħω is either absorbed first or emitted first, so 1/Δₙ is replaced by the mean of 1/(Δₙ + ħω) and 1/(Δₙ − ħω).

The theorems are algebraic identities for these denominators. The symbol g = Δₙ/(2mc²) is a gap in units of 2mc². The symbol y = ħω/(mc²) is the photon energy in units of mc², in which the gap of an electron at rest is 2.
-/

open Real

namespace EnergyDenominatorsOfTheDiamagneticTerm

/-- For a positive reduced gap g, the inverse 1/g equals the linear part 2 − g plus the remainder (g − 1)²/g. -/
theorem inverse_gap_eq_linear_part_add_remainder (g : ℝ) (hg : 0 < g) :
    1 / g = 2 - g + (g - 1) ^ 2 / g := by
  field_simp
  ring

/-- For a gap of 2mc² and a positive reduced photon energy y ≠ 2, the mean of the inverse energy denominators 1/(2 + y) and 1/(2 − y), for absorption first and emission first, equals 2/(4 − y²). -/
theorem mean_of_inverse_denominators_at_rest_gap (y : ℝ) (hy : 0 < y) (hne : 2 - y ≠ 0) (hne1 : 4 - y ^ 2 ≠ 0) :
    (1 / (2 + y) + 1 / (2 - y)) / 2 = 2 / (4 - y ^ 2) := by
  field_simp
  ring

end EnergyDenominatorsOfTheDiamagneticTerm
